import Mathlib

/-!
# Electron modulation, index change and two-beam gain in a photorefractive crystal

A light grating in a photoconducting ferroelectric ionises donors and redistributes charge. In the steady state, ionisation (proportional to light intensity and neutral donor density) balances recombination (proportional to electron and ionised donor densities) at each point. Np and Nn are the mean densities of ionised and neutral donors, m is the relative modulation amplitude of the light, N1 the amplitude of the ionised donor density, and t a common scale factor of m and N1.

A static field ef changes the inverse square of the refractive index by rr·ef, where rr is the electro-optic coefficient and nr the index at ef = 0.

Two beams exchange energy in the transparent crystal with constant gain coefficient g, the growth rate of ln(I₂/I₁) with depth z. qs is the intensity ratio I₁/I₂ at z = 0, and i2 is the share of beam 2 in the total intensity.
-/

open Real

namespace ElectronModulationIndexChangeAndTwo

/-- To first order in the modulation, the electron density given by the ionisation balance changes, relative to its mean, by m − N1·(1/Np + 1/Nn). -/
theorem electron_modulation_from_ionisation_balance (m Np Nn N1 : ℝ) (hm : 0 < m) (hNp : 0 < Np) (hNn : 0 < Nn) (hN1 : 0 < N1)
    (hne : Np + 0 * N1 ≠ 0) :
    deriv (fun t ↦ (1 + t * m) * (Nn - t * N1) / (Np + t * N1)) 0 * Np / Nn = m - N1 * (Np + Nn) / (Np * Nn) := by
  have hder : HasDerivAt (fun t ↦ (1 + t * m) * (Nn - t * N1) / (Np + t * N1)) _ 0 :=
    ((((hasDerivAt_id' _).mul_const m).const_add 1).fun_mul (((hasDerivAt_id' _).mul_const N1).const_sub Nn)).fun_div (((hasDerivAt_id' _).mul_const N1).const_add Np) (by positivity)
  rw [hder.deriv]
  field_simp
  ring

/-- The derivative of the squared refractive index with respect to the static field ef, taken at zero field, is −nr⁴·rr. -/
theorem deriv_squared_index_at_zero_field (nr rr : ℝ) (hnr : 0 < nr) (hrr : 0 < rr) (hne : 1 / nr ^ 2 + rr * 0 ≠ 0) :
    deriv (fun ef ↦ 1 / (1 / nr ^ 2 + rr * ef)) 0 = (-nr ^ 4) * rr := by
  have hder : HasDerivAt (fun ef ↦ 1 / (1 / nr ^ 2 + rr * ef)) _ 0 :=
    (hasDerivAt_const _ 1).fun_div (((hasDerivAt_id' _).const_mul rr).const_add (1 / nr ^ 2)) (by positivity)
  rw [hder.deriv]
  field_simp
  ring

/-- The intensity share of beam 2, i2 = 1/(1 + qs·exp(−g·z)), changes with depth z at the rate g·i2·(1 − i2). -/
theorem beam_share_satisfies_two_beam_coupling_equation (g z qs i2 : ℝ) (hg : 0 < g) (hz : 0 < z) (hqs : 0 < qs)
    (ei2 : i2 = 1 / (1 + qs * exp ((-g) * z))) :
    deriv (fun z ↦ 1 / (1 + qs * exp ((-g) * z))) z = g * i2 * (1 - i2) := by
  subst ei2
  have hder : HasDerivAt (fun z ↦ 1 / (1 + qs * exp ((-g) * z))) _ z :=
    (hasDerivAt_const _ 1).fun_div ((((hasDerivAt_id' _).const_mul (-g)).exp.const_mul qs).const_add 1) (by positivity)
  rw [hder.deriv]
  field_simp
  ring

end ElectronModulationIndexChangeAndTwo
